import Mathlib

/-!
# Determinant and mean identities for the stiffness constants of an orthorhombic crystal

A homogeneous orthorhombic crystal, free of stress in its reference state, undergoes a small homogeneous strain. With the crystal axes along x, y, z and normal strains e₁, e₂, e₃ along them, the normal strains contribute ½ ∑ Cᵢⱼ eᵢ eⱼ (i, j = 1, 2, 3) to the change in energy density, where Cᵢⱼ = Cⱼᵢ are the stiffness constants. The symbols a11, a22, a33 are the diagonal constants C₁₁, C₂₂, C₃₃, taken to be positive, and a12, a13, a23 are the constants C₁₂, C₁₃, C₂₃ that couple two different normal strains. A2 is the determinant of the 2×2 block for e₁ and e₂, and A3 is the determinant of the full 3×3 block.
-/

open Real

namespace DeterminantAndMeanIdentitiesForThe

/-- For the normal-strain stiffness block, the product of the minors a11·a33 − a13² and A2, minus the square of a11·a23 − a12·a13, equals a11 times the determinant A3. -/
theorem minor_product_sub_sq_eq_a11_mul_det (a11 a22 a33 a12 a13 a23 A2 A3 : ℝ) (ha11 : 0 < a11) (ha22 : 0 < a22) (ha33 : 0 < a33)
    (eA2 : A2 = a11 * a22 - a12 ^ 2)
    (eA3 : A3 = a11 * a22 * a33 + 2 * a12 * a13 * a23 - a11 * a23 ^ 2 - a22 * a13 ^ 2 - a33 * a12 ^ 2) :
    (a11 * a33 - a13 ^ 2) * A2 - (a11 * a23 - a12 * a13) ^ 2 = a11 * A3 := by
  subst eA3 eA2
  ring

/-- The squared arithmetic mean of the stiffness constants a11 and a22, minus their product, equals the square of half their difference. -/
theorem sq_arithmetic_mean_sub_product_of_stiffnesses (a11 a22 : ℝ) (ha11 : 0 < a11) (ha22 : 0 < a22) :
    ((a11 + a22) / 2) ^ 2 - a11 * a22 = ((a11 - a22) / 2) ^ 2 := by
  ring

/-- The determinant A3 of the normal-strain stiffness block, multiplied by a33, equals the product of the minors a11·a33 − a13² and a22·a33 − a23² minus the square of a33·a12 − a13·a23. -/
theorem a33_mul_det_eq_minor_product_sub_sq (a11 a22 a33 a12 a13 a23 A3 : ℝ) (ha11 : 0 < a11) (ha22 : 0 < a22) (ha33 : 0 < a33)
    (eA3 : A3 = a11 * a22 * a33 + 2 * a12 * a13 * a23 - a11 * a23 ^ 2 - a22 * a13 ^ 2 - a33 * a12 ^ 2) :
    a33 * A3 = (a11 * a33 - a13 ^ 2) * (a22 * a33 - a23 ^ 2) - (a33 * a12 - a13 * a23) ^ 2 := by
  subst eA3
  ring

end DeterminantAndMeanIdentitiesForThe
